import Mathlib

/-!
# Lattice fluid: symmetry of the free energy and pressure of the saturated vapour

A pure fluid is modelled as a lattice of cells of volume v₀, each empty or occupied, with a mean-field attraction. At temperature T and occupied fraction x, the free energy per cell is f = kT[x ln x + (1−x) ln(1−x)] − 2kT_c x², where k is Boltzmann's constant and T_c the critical temperature. The pressure P obeys Pv₀ = −kT ln(1−x) − 2kT_c x². Both expressions are taken as premises. Below T_c, liquid and vapour coexist at the occupied fractions (1+y)/2 and (1−y)/2, the minima of f + 2kT_c x.

In the theorems, t = T/T_c is the reduced temperature, fx = f/(kT_c) is the reduced free energy per cell at occupied fraction x, and y is the liquid's occupied fraction minus the vapour's. Pressures are in units of kT_c/v₀, and log is the natural logarithm.
-/

open Real

namespace LatticeFluidSymmetryOfTheFree

/-- The reduced free energy per cell plus twice the occupied fraction takes the same value at occupied fractions x and 1 − x. -/
theorem free_energy_plus_linear_term_symmetric_about_half_filling (x t fx : ℝ) (hx : 0 < x) (ht : 0 < t)
    (efx : fx = t * (x * log x + (1 - x) * log (1 - x)) - 2 * x ^ 2) :
    t * ((1 - x) * log (1 - x) + (1 - (1 - x)) * log (1 - (1 - x))) - 2 * (1 - x) ^ 2 + 2 * (1 - x) = fx + 2 * x := by
  subst efx
  ring

/-- At the vapour's occupied fraction x = (1 − y)/2, the reduced pressure −t ln(1 − x) − 2x² equals −t ln((1 + y)/2) − (1 − y)²/2. -/
theorem pressure_at_vapour_occupied_fraction (y t : ℝ) (hy : 0 < y) (ht : 0 < t) :
    (-t) * log (1 - (1 - y) / 2) - 2 * ((1 - y) / 2) ^ 2 = (-t) * log ((1 + y) / 2) - (1 - y) ^ 2 / 2 := by
  ring

end LatticeFluidSymmetryOfTheFree
